import Mathlib

/-!
# Nuclear stopping by Coulomb collisions with a screening cut-off

An ion of mass m1 and laboratory kinetic energy En passes free atoms of mass m2 at rest. Up to an impact parameter a, the screening length, ion and atom repel each other with the potential energy k/distance, where k = Z₁Z₂e² in Gaussian units; beyond a no energy is transferred. Impact parameters are spread evenly over the area normal to the path. The length ds is the distance of closest approach in a head-on collision, and x = a/ds is the reduced energy. The nuclear stopping cross-section is then π (m1/m2) (k²/En) log(1 + 4x²). The energy transfer T in a collision lies between T1 and T1·r, so r is the ratio of the largest to the smallest transfer, and the number of collisions is distributed over T as dT/T².
-/

open Real

namespace NuclearStoppingByCoulombCollisionsWith

/-- The prefactor π (m1/m2) k²/En of the stopping cross-section equals π a k m1/(m1 + m2) divided by the reduced energy a/ds. -/
theorem stopping_prefactor_in_terms_of_reduced_energy (k En m1 m2 a ds : ℝ) (hk : 0 < k) (hEn : 0 < En) (hm1 : 0 < m1) (hm2 : 0 < m2)
    (ha : 0 < a) (eds : ds = k * (m1 + m2) / (m2 * En)) :
    π * (m1 / m2) * k ^ 2 / En = π * a * k * m1 / (m1 + m2) / (a / ds) := by
  subst eds
  field_simp

/-- The derivative of log(1 + 4x²)/x, the energy-dependent factor of the stopping cross-section at fixed a, with respect to the reduced energy x is (8x²/(1 + 4x²) − log(1 + 4x²))/x². -/
theorem deriv_reduced_stopping (x : ℝ) (hx : 0 < x) :
    deriv (fun x ↦ log (1 + 4 * x ^ 2) / x) x = (8 * x ^ 2 / (1 + 4 * x ^ 2) - log (1 + 4 * x ^ 2)) / x ^ 2 := by
  have hder : HasDerivAt (fun x ↦ log (1 + 4 * x ^ 2) / x) _ x :=
    (((((hasDerivAt_id' _).fun_pow 2).const_mul 4).const_add 1).log (by positivity)).fun_div (hasDerivAt_id' _) (by positivity)
  rw [hder.deriv]
  ring

/-- The share of collisions that transfer more than T1·√r, the geometric mean of the smallest and largest transfers, is 1/(1 + √r). -/
theorem share_of_collisions_above_geometric_mean_transfer (T1 r : ℝ) (hT1 : 0 < T1) (hr : 0 < r) (hne : 1 / T1 - 1 / (T1 * r) ≠ 0) :
    (1 / (T1 * √r) - 1 / (T1 * r)) / (1 / T1 - 1 / (T1 * r)) = 1 / (1 + √r) := by
  grind

end NuclearStoppingByCoulombCollisionsWith
